import Mathlib

/-!
# Exponent identities for the failure probability of an SRAM cell with Gaussian mismatch and telegraph noise

A model SRAM cell has a nominal stability margin xs and fails when the sum of two independent voltage shifts exceeds it. The mismatch shift, with value y, is Gaussian across cells with mean zero and standard deviation sg. The telegraph-noise shift, with value u ≥ 0, comes from one filled trap and is exponentially distributed with mean av. All these quantities are voltages.

A cell with y ≤ xs fails with probability exp[−(xs − y)/av]. Weighting this with the Gaussian density gives an integrand proportional to exp(−C(y)), where C(y) = y²/(2·sg²) + (xs − y)/av. On the failure boundary y + u = xs, the joint density of the shifts is also proportional to exp(−C(y)). The voltage sg²/av is the crossover margin, above which the failure probability approaches the exponential A = exp[sg²/(2·av²) − xs/av].
-/

open Real

namespace ExponentIdentitiesForTheFailureProbability

/-- For positive y, xs, sg and av, the exponent −y²/(2·sg²) − (xs − y)/av equals the exponent of a Gaussian in y of the same width sg, centred at sg²/av, plus the term sg²/(2·av²) − xs/av, which does not contain y. -/
theorem failure_exponent_complete_square (y xs sg av : ℝ) (hy : 0 < y) (hxs : 0 < xs) (hsg : 0 < sg) (hav : 0 < av) :
    (-y ^ 2) / (2 * sg ^ 2) - (xs - y) / av = (-(y - sg ^ 2 / av) ^ 2) / (2 * sg ^ 2) + sg ^ 2 / (2 * av ^ 2) - xs / av := by
  field_simp
  ring

/-- For positive xs, sg and av, the function C(y) evaluated at the mismatch y = sg²/av equals xs/av − sg²/(2·av²), which is linear in the margin xs. -/
theorem boundary_exponent_at_crossover_mismatch (xs sg av : ℝ) (hxs : 0 < xs) (hsg : 0 < sg) (hav : 0 < av) :
    (sg ^ 2 / av) ^ 2 / (2 * sg ^ 2) + (xs - sg ^ 2 / av) / av = xs / av - sg ^ 2 / (2 * av ^ 2) := by
  field_simp
  ring

end ExponentIdentitiesForTheFailureProbability
